import Mathlib

/-!
# Monomer–dimer balance of a metal trihalide gas and its mean molecular mass

A metal trihalide is present only as monomer MX₃ and dimer M₂X₆, in an ideal gas mixture at one temperature and in the equilibrium M₂X₆ ⇌ 2 MX₃. The dissociated fraction al is the fraction of metal atoms bound in monomers, so the mole fractions within the halide are 2·al/(1 + al) for the monomer and (1 − al)/(1 + al) for the dimer. By Dalton's law, these fractions times the total halide pressure pp are the partial pressures p_mon and p_dim. The equilibrium constant is K = p_mon²/p_dim, and yy = ln(K/pp). The dimer has mass mdd and the monomer mdd/2; mz is the number-averaged mass per halide molecule. The dissociated fraction follows from the mean mass as mdd/mz − 1, and from yy as 1/√(1 + 4·exp(−yy)).
-/

open Real

namespace MonomerDimerBalanceOfAMetal

/-- With the partial pressures p_mon = 2·al·pp/(1 + al) and p_dim = (1 − al)·pp/(1 + al), the latter nonzero, the ratio K = p_mon²/p_dim equals 4·al²·pp/(1 − al²). -/
theorem equilibrium_constant_from_dissociated_fraction (al pp : ℝ) (hal : 0 < al) (hpp : 0 < pp) (hne : (1 - al) * pp / (1 + al) ≠ 0)
    (hne1 : 1 - al ^ 2 ≠ 0) :
    (2 * al * pp / (1 + al)) ^ 2 / ((1 - al) * pp / (1 + al)) = 4 * al ^ 2 * pp / (1 - al ^ 2) := by
  grind

/-- The monomer mass mdd/2 and the dimer mass mdd, weighted by their mole fractions, give the mean mass mdd/(1 + al). -/
theorem mean_mass_from_dissociated_fraction (al mdd : ℝ) (hal : 0 < al) (hmdd : 0 < mdd) :
    2 * al / (1 + al) * mdd / 2 + (1 - al) / (1 + al) * mdd = mdd / (1 + al) := by
  ring

/-- The derivative of the inferred dissociated fraction mdd/mz − 1 with respect to the mean mass mz, taken at mz = mdd/(1 + al), is −(1 + al)²/mdd. -/
theorem deriv_dissociated_fraction_wrt_mean_mass (al mdd : ℝ) (hal : 0 < al) (hmdd : 0 < mdd) :
    deriv (fun mz ↦ mdd / mz - 1) (mdd / (1 + al)) = (-(1 + al) ^ 2) / mdd := by
  have hder : HasDerivAt (fun mz ↦ mdd / mz - 1) _ (mdd / (1 + al)) :=
    ((hasDerivAt_const _ mdd).fun_div (hasDerivAt_id' _) (by positivity)).sub_const 1
  rw [hder.deriv]
  field_simp
  ring

/-- For the dissociated fraction α = 1/√(1 + 4·exp(−yy)), the derivative of ln α with respect to yy = ln(K/pp) is (1 − α²)/2. -/
theorem deriv_log_dissociated_fraction_wrt_log_pressure_ratio (yy : ℝ) :
    deriv (fun yy ↦ log (1 / √(1 + 4 * exp (-yy)))) yy = (1 - 1 / (1 + 4 * exp (-yy))) / 2 := by
  have hder : HasDerivAt (fun yy ↦ log (1 / √(1 + 4 * exp (-yy)))) _ yy :=
    ((hasDerivAt_const _ 1).fun_div ((((hasDerivAt_id' _).fun_neg.exp.const_mul 4).const_add 1).sqrt (by positivity)) (by positivity)).log (by positivity)
  rw [hder.deriv]
  field_simp
  rw [Real.sq_sqrt (by positivity)]
  ring

end MonomerDimerBalanceOfAMetal
